import Mathlib

/-!
# Ideal gas of linear molecules: Helmholtz energy, rotational Boltzmann terms and vapour pressure over silica

An ideal gas of Ns identical linear molecules obeys Boltzmann statistics in volume Vs at temperature Ts; ks is Boltzmann's constant and es the molecular ground energy. The molecular partition function, counting energies from es, is q = zs·Vs, with zs independent of Vs and Ns. With Stirling's formula, the Helmholtz energy is taken as A = Ns·es − Ns·ks·Ts·(ln(q/Ns) + 1).

Molecules are rigid rotors with rotational quantum number Js; ys = hcB/(ks·Ts), where B is the rotational constant in wavenumbers. Ns and Js are treated as continuous.

For the equilibrium SiO₂(s) ⇌ SiO(g) + ½O₂(g) between ideal gases and a solid of fixed composition, xs = p(O₂)/p₀, with p₀ the standard pressure, and Ks = (p(SiO)/p₀)·√xs is the equilibrium constant. The total pressure divided by p₀ is then Ks/√xs + xs. All variables are positive.
-/

open Real

namespace IdealGasOfLinearMoleculesHelmholtz

/-- The pressure −∂A/∂Vs, at fixed temperature and number of molecules, equals the ideal gas value Ns·ks·Ts/Vs. -/
theorem pressure_from_helmholtz_energy (ks Ts Ns Vs zs es : ℝ) (hks : 0 < ks) (hTs : 0 < Ts) (hNs : 0 < Ns) (hVs : 0 < Vs)
    (hzs : 0 < zs) (hes : 0 < es) :
    -deriv (fun Vs ↦ Ns * es - Ns * ks * Ts * (log (zs * Vs / Ns) + 1)) Vs = Ns * ks * Ts / Vs := by
  have hder : HasDerivAt (fun Vs ↦ Ns * es - Ns * ks * Ts * (log (zs * Vs / Ns) + 1)) _ Vs :=
    ((((((hasDerivAt_id' _).const_mul zs).div_const Ns).log (by positivity)).add_const 1).const_mul (Ns * ks * Ts)).const_sub (Ns * es)
  rw [hder.deriv]
  field_simp

/-- The Gibbs energy A + p·Vs, with pressure p = −∂A/∂Vs, equals Ns·es − Ns·ks·Ts·ln(q/Ns). -/
theorem gibbs_energy_from_helmholtz_energy (ks Ts Ns Vs zs es : ℝ) (hks : 0 < ks) (hTs : 0 < Ts) (hNs : 0 < Ns) (hVs : 0 < Vs)
    (hzs : 0 < zs) (hes : 0 < es) :
    Ns * es - Ns * ks * Ts * (log (zs * Vs / Ns) + 1) - Vs * deriv (fun Vs ↦ Ns * es - Ns * ks * Ts * (log (zs * Vs / Ns) + 1)) Vs = Ns * es - Ns * ks * Ts * log (zs * Vs / Ns) := by
  have hder : HasDerivAt (fun Vs ↦ Ns * es - Ns * ks * Ts * (log (zs * Vs / Ns) + 1)) _ Vs :=
    ((((((hasDerivAt_id' _).const_mul zs).div_const Ns).log (by positivity)).add_const 1).const_mul (Ns * ks * Ts)).const_sub (Ns * es)
  rw [hder.deriv]
  field_simp
  ring

/-- The chemical potential per molecule, ∂A/∂Ns at fixed temperature and volume, equals es − ks·Ts·ln(q/Ns). -/
theorem chemical_potential_from_helmholtz_energy (ks Ts Ns Vs zs es : ℝ) (hks : 0 < ks) (hTs : 0 < Ts) (hNs : 0 < Ns) (hVs : 0 < Vs)
    (hzs : 0 < zs) (hes : 0 < es) :
    deriv (fun Ns ↦ Ns * es - Ns * ks * Ts * (log (zs * Vs / Ns) + 1)) Ns = es - ks * Ts * log (zs * Vs / Ns) := by
  have hder : HasDerivAt (fun Ns ↦ Ns * es - Ns * ks * Ts * (log (zs * Vs / Ns) + 1)) _ Ns :=
    ((hasDerivAt_id' _).mul_const es).fun_sub ((((hasDerivAt_id' _).mul_const ks).mul_const Ts).fun_mul ((((hasDerivAt_const _ (zs * Vs)).fun_div (hasDerivAt_id' _) (by positivity)).log (by positivity)).add_const 1))
  rw [hder.deriv]
  field_simp
  ring

/-- For Js > 0, the derivative of −exp(−ys·Js·(Js + 1))/ys with respect to Js is (2·Js + 1)·exp(−ys·Js·(Js + 1)), the Boltzmann factor of a rotational level times its degeneracy. -/
theorem antiderivative_of_rotational_boltzmann_term (ys Js : ℝ) (hys : 0 < ys) (hJs : 0 < Js) :
    deriv (fun Js ↦ (-exp ((-ys) * Js * (Js + 1))) / ys) Js = (2 * Js + 1) * exp ((-ys) * Js * (Js + 1)) := by
  have hder : HasDerivAt (fun Js ↦ (-exp ((-ys) * Js * (Js + 1))) / ys) _ Js :=
    (((hasDerivAt_id' _).const_mul (-ys)).fun_mul ((hasDerivAt_id' _).add_const 1)).exp.fun_neg.div_const ys
  rw [hder.deriv]
  field_simp
  ring

/-- At fixed equilibrium constant Ks, the reduced total pressure over silica, Ks/√xs + xs, has derivative 1 − Ks/(2·xs^(3/2)) with respect to the reduced oxygen pressure xs. -/
theorem total_pressure_derivative_in_oxygen_pressure (Ks xs : ℝ) (hKs : 0 < Ks) (hxs : 0 < xs) :
    deriv (fun xs ↦ Ks / √xs + xs) xs = 1 - Ks * (1 / (√xs) ^ 3) / 2 := by
  have hder : HasDerivAt (fun xs ↦ Ks / √xs + xs) _ xs :=
    ((hasDerivAt_const _ Ks).fun_div ((hasDerivAt_id' _).sqrt (by positivity)) (by positivity)).fun_add (hasDerivAt_id' _)
  rw [hder.deriv]
  ring

end IdealGasOfLinearMoleculesHelmholtz
